import Mathlib

/-!
# Laughlin state and quasiholes on the sphere

Spin-polarised electrons occupy the lowest Landau level on a sphere. States are homogeneous polynomials in each electron's spinor (u1, v1), (u2, v2), (u3, v3), of degree equal to the number p of flux quanta. The theorems take spinor components real and positive. The raising and lowering generators are L₊ = Σuᵢ∂/∂vᵢ and L₋ = Σvᵢ∂/∂uᵢ. The pair factors w12, w13, w23 are uᵢvⱼ−uⱼvᵢ. Phi3 is a two-electron state, Psi the three-electron Laughlin state with exponent 3. A quasihole at spinor (al, be) is the factor ∏(be·uᵢ−al·vᵢ). The polynomials s0, s1, s2, s3 sum the products in which 0, 1, 2, 3 electrons contribute uᵢ and the others vᵢ. With NN electrons, nn quasiholes and Laughlin exponent mm, the flux is p = mm(NN−1)+nn, and a quasihole has d = NN+1 orbitals. Haldane's exclusion parameter is g = −∂d/∂nn at fixed p.
-/

open Real

namespace LaughlinStateAndQuasiholesOnThe

/-- The two-electron state Phi3 = w12³(u1·u2)⁴ satisfies L₊Phi3 + Phi3 = Phi3, that is, L₊ annihilates it. -/
theorem raising_annihilates_pair_state (u1 u2 v1 v2 w12 Phi3 : ℝ) (hu1 : 0 < u1) (hu2 : 0 < u2) (hv1 : 0 < v1) (hv2 : 0 < v2)
    (ew12 : w12 = u1 * v2 - u2 * v1) (ePhi3 : Phi3 = w12 ^ 3 * (u1 * u2) ^ 4) :
    u1 * deriv (fun v1 ↦ (u1 * v2 - u2 * v1) ^ 3 * (u1 * u2) ^ 4) v1 + u2 * deriv (fun v2 ↦ (u1 * v2 - u2 * v1) ^ 3 * (u1 * u2) ^ 4) v2 + Phi3 = Phi3 := by
  subst ePhi3 ew12
  have hder1 : HasDerivAt (fun v1 ↦ (u1 * v2 - u2 * v1) ^ 3 * (u1 * u2) ^ 4) _ v1 :=
    ((((hasDerivAt_id' _).const_mul u2).const_sub (u1 * v2)).fun_pow 3).mul_const ((u1 * u2) ^ 4)
  have hder2 : HasDerivAt (fun v2 ↦ (u1 * v2 - u2 * v1) ^ 3 * (u1 * u2) ^ 4) _ v2 :=
    ((((hasDerivAt_id' _).const_mul u1).sub_const (u2 * v1)).fun_pow 3).mul_const ((u1 * u2) ^ 4)
  rw [hder1.deriv, hder2.deriv]
  ring

/-- The degree operator u1·∂/∂u1 + v1·∂/∂v1 of the first electron multiplies the Laughlin state Psi = (w12·w13·w23)³ by 3·(3 − 1) = 6. -/
theorem three_electron_laughlin_degree_six_in_first_spinor (u1 u2 u3 v1 v2 v3 w12 w13 w23 Psi : ℝ) (hu1 : 0 < u1) (hu2 : 0 < u2) (hu3 : 0 < u3)
    (hv1 : 0 < v1) (hv2 : 0 < v2) (hv3 : 0 < v3) (ew12 : w12 = u1 * v2 - u2 * v1)
    (ew13 : w13 = u1 * v3 - u3 * v1) (ew23 : w23 = u2 * v3 - u3 * v2)
    (ePsi : Psi = (w12 * w13 * w23) ^ 3) :
    u1 * deriv (fun u1 ↦ ((u1 * v2 - u2 * v1) * (u1 * v3 - u3 * v1) * (u2 * v3 - u3 * v2)) ^ 3) u1 + v1 * deriv (fun v1 ↦ ((u1 * v2 - u2 * v1) * (u1 * v3 - u3 * v1) * (u2 * v3 - u3 * v2)) ^ 3) v1 = 3 * (3 - 1) * Psi := by
  subst ePsi ew23 ew13 ew12
  have hder1 : HasDerivAt (fun u1 ↦ ((u1 * v2 - u2 * v1) * (u1 * v3 - u3 * v1) * (u2 * v3 - u3 * v2)) ^ 3) _ u1 :=
    (((((hasDerivAt_id' _).mul_const v2).sub_const (u2 * v1)).fun_mul (((hasDerivAt_id' _).mul_const v3).sub_const (u3 * v1))).mul_const (u2 * v3 - u3 * v2)).fun_pow 3
  have hder2 : HasDerivAt (fun v1 ↦ ((u1 * v2 - u2 * v1) * (u1 * v3 - u3 * v1) * (u2 * v3 - u3 * v2)) ^ 3) _ v1 :=
    (((((hasDerivAt_id' _).const_mul u2).const_sub (u1 * v2)).fun_mul (((hasDerivAt_id' _).const_mul u3).const_sub (u1 * v3))).mul_const (u2 * v3 - u3 * v2)).fun_pow 3
  rw [hder1.deriv, hder2.deriv]
  ring

/-- For three electrons, the quasihole factor at (al, be) is the sum of s0, s1, s2, s3 with coefficients (−al)³, (−al)²·be, (−al)·be², be³. -/
theorem three_electron_quasihole_factor_expansion (u1 u2 u3 v1 v2 v3 al be s0 s1 s2 s3 : ℝ) (hu1 : 0 < u1) (hu2 : 0 < u2) (hu3 : 0 < u3)
    (hv1 : 0 < v1) (hv2 : 0 < v2) (hv3 : 0 < v3) (hal : 0 < al) (hbe : 0 < be)
    (es0 : s0 = v1 * v2 * v3) (es1 : s1 = u1 * v2 * v3 + v1 * u2 * v3 + v1 * v2 * u3)
    (es2 : s2 = u1 * u2 * v3 + u1 * v2 * u3 + v1 * u2 * u3) (es3 : s3 = u1 * u2 * u3) :
    (be * u1 - al * v1) * (be * u2 - al * v2) * (be * u3 - al * v3) = (-al) ^ 3 * s0 + (-al) ^ 2 * be * s1 + (-al) * be ^ 2 * s2 + be ^ 3 * s3 := by
  subst es3 es2 es1 es0
  ring

/-- For three electrons, L₊s1 = 2·s2. -/
theorem raising_s1_gives_two_s2 (u1 u2 u3 v1 v2 v3 s2 : ℝ) (hu1 : 0 < u1) (hu2 : 0 < u2) (hu3 : 0 < u3) (hv1 : 0 < v1)
    (hv2 : 0 < v2) (hv3 : 0 < v3) (es2 : s2 = u1 * u2 * v3 + u1 * v2 * u3 + v1 * u2 * u3) :
    u1 * deriv (fun v1 ↦ u1 * v2 * v3 + v1 * u2 * v3 + v1 * v2 * u3) v1 + u2 * deriv (fun v2 ↦ u1 * v2 * v3 + v1 * u2 * v3 + v1 * v2 * u3) v2 + u3 * deriv (fun v3 ↦ u1 * v2 * v3 + v1 * u2 * v3 + v1 * v2 * u3) v3 = (1 + 1) * s2 := by
  subst es2
  have hder1 : HasDerivAt (fun v1 ↦ u1 * v2 * v3 + v1 * u2 * v3 + v1 * v2 * u3) _ v1 :=
    ((((hasDerivAt_id' _).mul_const u2).mul_const v3).const_add (u1 * v2 * v3)).fun_add (((hasDerivAt_id' _).mul_const v2).mul_const u3)
  have hder2 : HasDerivAt (fun v2 ↦ u1 * v2 * v3 + v1 * u2 * v3 + v1 * v2 * u3) _ v2 :=
    ((((hasDerivAt_id' _).const_mul u1).mul_const v3).add_const (v1 * u2 * v3)).fun_add (((hasDerivAt_id' _).const_mul v1).mul_const u3)
  have hder3 : HasDerivAt (fun v3 ↦ u1 * v2 * v3 + v1 * u2 * v3 + v1 * v2 * u3) _ v3 :=
    (((hasDerivAt_id' _).const_mul (u1 * v2)).fun_add ((hasDerivAt_id' _).const_mul (v1 * u2))).add_const (v1 * v2 * u3)
  rw [hder1.deriv, hder2.deriv, hder3.deriv]
  ring

/-- For three electrons, L₊s2 = 3·s3. -/
theorem raising_s2_gives_three_s3 (u1 u2 u3 v1 v2 v3 s3 : ℝ) (hu1 : 0 < u1) (hu2 : 0 < u2) (hu3 : 0 < u3) (hv1 : 0 < v1)
    (hv2 : 0 < v2) (hv3 : 0 < v3) (es3 : s3 = u1 * u2 * u3) :
    u1 * deriv (fun v1 ↦ u1 * u2 * v3 + u1 * v2 * u3 + v1 * u2 * u3) v1 + u2 * deriv (fun v2 ↦ u1 * u2 * v3 + u1 * v2 * u3 + v1 * u2 * u3) v2 + u3 * deriv (fun v3 ↦ u1 * u2 * v3 + u1 * v2 * u3 + v1 * u2 * u3) v3 = (2 + 1) * s3 := by
  subst es3
  have hder1 : HasDerivAt (fun v1 ↦ u1 * u2 * v3 + u1 * v2 * u3 + v1 * u2 * u3) _ v1 :=
    (((hasDerivAt_id' _).mul_const u2).mul_const u3).const_add (u1 * u2 * v3 + u1 * v2 * u3)
  have hder2 : HasDerivAt (fun v2 ↦ u1 * u2 * v3 + u1 * v2 * u3 + v1 * u2 * u3) _ v2 :=
    ((((hasDerivAt_id' _).const_mul u1).mul_const u3).const_add (u1 * u2 * v3)).add_const (v1 * u2 * u3)
  have hder3 : HasDerivAt (fun v3 ↦ u1 * u2 * v3 + u1 * v2 * u3 + v1 * u2 * u3) _ v3 :=
    (((hasDerivAt_id' _).const_mul (u1 * u2)).add_const (u1 * v2 * u3)).add_const (v1 * u2 * u3)
  rw [hder1.deriv, hder2.deriv, hder3.deriv]
  ring

/-- For three electrons, L₋s1 = 3·s0. -/
theorem lowering_s1_gives_three_s0 (u1 u2 u3 v1 v2 v3 s0 : ℝ) (hu1 : 0 < u1) (hu2 : 0 < u2) (hu3 : 0 < u3) (hv1 : 0 < v1)
    (hv2 : 0 < v2) (hv3 : 0 < v3) (es0 : s0 = v1 * v2 * v3) :
    v1 * deriv (fun u1 ↦ u1 * v2 * v3 + v1 * u2 * v3 + v1 * v2 * u3) u1 + v2 * deriv (fun u2 ↦ u1 * v2 * v3 + v1 * u2 * v3 + v1 * v2 * u3) u2 + v3 * deriv (fun u3 ↦ u1 * v2 * v3 + v1 * u2 * v3 + v1 * v2 * u3) u3 = (3 - 1 + 1) * s0 := by
  subst es0
  have hder1 : HasDerivAt (fun u1 ↦ u1 * v2 * v3 + v1 * u2 * v3 + v1 * v2 * u3) _ u1 :=
    ((((hasDerivAt_id' _).mul_const v2).mul_const v3).add_const (v1 * u2 * v3)).add_const (v1 * v2 * u3)
  have hder2 : HasDerivAt (fun u2 ↦ u1 * v2 * v3 + v1 * u2 * v3 + v1 * v2 * u3) _ u2 :=
    ((((hasDerivAt_id' _).const_mul v1).mul_const v3).const_add (u1 * v2 * v3)).add_const (v1 * v2 * u3)
  have hder3 : HasDerivAt (fun u3 ↦ u1 * v2 * v3 + v1 * u2 * v3 + v1 * v2 * u3) _ u3 :=
    ((hasDerivAt_id' _).const_mul (v1 * v2)).const_add (u1 * v2 * v3 + v1 * u2 * v3)
  rw [hder1.deriv, hder2.deriv, hder3.deriv]
  ring

/-- For three electrons, L₋s2 = 2·s1. -/
theorem lowering_s2_gives_two_s1 (u1 u2 u3 v1 v2 v3 s1 : ℝ) (hu1 : 0 < u1) (hu2 : 0 < u2) (hu3 : 0 < u3) (hv1 : 0 < v1)
    (hv2 : 0 < v2) (hv3 : 0 < v3) (es1 : s1 = u1 * v2 * v3 + v1 * u2 * v3 + v1 * v2 * u3) :
    v1 * deriv (fun u1 ↦ u1 * u2 * v3 + u1 * v2 * u3 + v1 * u2 * u3) u1 + v2 * deriv (fun u2 ↦ u1 * u2 * v3 + u1 * v2 * u3 + v1 * u2 * u3) u2 + v3 * deriv (fun u3 ↦ u1 * u2 * v3 + u1 * v2 * u3 + v1 * u2 * u3) u3 = (3 - 2 + 1) * s1 := by
  subst es1
  have hder1 : HasDerivAt (fun u1 ↦ u1 * u2 * v3 + u1 * v2 * u3 + v1 * u2 * u3) _ u1 :=
    ((((hasDerivAt_id' _).mul_const u2).mul_const v3).fun_add (((hasDerivAt_id' _).mul_const v2).mul_const u3)).add_const (v1 * u2 * u3)
  have hder2 : HasDerivAt (fun u2 ↦ u1 * u2 * v3 + u1 * v2 * u3 + v1 * u2 * u3) _ u2 :=
    ((((hasDerivAt_id' _).const_mul u1).mul_const v3).add_const (u1 * v2 * u3)).fun_add (((hasDerivAt_id' _).const_mul v1).mul_const u3)
  have hder3 : HasDerivAt (fun u3 ↦ u1 * u2 * v3 + u1 * v2 * u3 + v1 * u2 * u3) _ u3 :=
    (((hasDerivAt_id' _).const_mul (u1 * v2)).const_add (u1 * u2 * v3)).fun_add ((hasDerivAt_id' _).const_mul (v1 * u2))
  rw [hder1.deriv, hder2.deriv, hder3.deriv]
  ring

/-- At flux p = mm(NN − 1) + nn, the expression (p − nn)/mm + 2 equals NN + 1, the number of quasihole orbitals. -/
theorem quasihole_orbital_count_in_terms_of_flux (nn mm NN : ℝ) (hnn : 0 < nn) (hmm : 0 < mm) (hNN : 0 < NN) :
    (mm * (NN - 1) + nn - nn) / mm + 2 = NN + 1 := by
  field_simp
  ring

/-- At fixed flux p, minus the derivative of the orbital count d = (p − nn)/mm + 2 with respect to the quasihole number nn, treated as a real variable, is 1/mm. -/
theorem exclusion_parameter_is_inverse_laughlin_exponent (p nn mm : ℝ) (hp : 0 < p) (hnn : 0 < nn) (hmm : 0 < mm) :
    -deriv (fun nn ↦ (p - nn) / mm + 2) nn = 1 / mm := by
  have hder : HasDerivAt (fun nn ↦ (p - nn) / mm + 2) _ nn :=
    (((hasDerivAt_id' _).const_sub p).div_const mm).add_const 2
  rw [hder.deriv]
  ring

end LaughlinStateAndQuasiholesOnThe
